import Mathlib

/-!
# The Brooks orbital-polarisation correction: Racah parameters, orbital shifts and linear response

Electrons of one spin channel occupy a d or f shell (ħ=1). Their Slater–Condon pair energies are taken as given. G0 is the Slater integral F⁰. For d electrons G2, G4 are F²/49, F⁴/441, or, where stated, F², F⁴ themselves; for f electrons G2, G4, G6 are F²/225, F⁴/1089, (5/429)²F⁶. nn is the electron number and XX=Λ(Λ+1) the squared total orbital angular momentum.

The postulated Brooks correction is −bb·L²/2, where bb is the Racah parameter B=(9F²−5F⁴)/441. The orbital polarisation is L=2na+nb−nd−2ne, with na, nb, nd, ne the occupations of m=2, 1, −1, −2.

Spin–orbit coupling enters as −hz·l_z, and cc is the orbital susceptibility. With an auxiliary variable x, equal to L at self-consistency, the energy change to second order is the eigenvalue-sum change −cc·(hz+bb·x)²/2 plus the double-counting term bb·x²/2.
-/

open Real

namespace TheBrooksOrbitalPolarisationCorrectionRacah

/-- The mean energy of the seven ³F states and the three ³P states of two d electrons is G0 − (7/2)·G2 − (63/2)·G4. Here G2 = F²/49 and G4 = F⁴/441. -/
theorem weighted_mean_of_triplet_terms (G0 G2 G4 : ℝ) (hG0 : 0 < G0) (hG2 : 0 < G2) (hG4 : 0 < G4) :
    (7 * (G0 - 8 * G2 - 9 * G4) + 3 * (G0 + 7 * G2 - 84 * G4)) / 10 = G0 - 7 / 2 * G2 - 63 / 2 * G4 := by
  ring

/-- For two f electrons with parallel spins in m = 3 and m = 2, the Coulomb energy minus the mean pair energy is −9 times the Racah parameter E³ = (5·G2 + 6·G4 − 91·G6)/3. -/
theorem f_pair_offset_from_mean (G0 G2 G4 G6 : ℝ) (hG0 : 0 < G0) (hG2 : 0 < G2) (hG4 : 0 < G4) (hG6 : 0 < G6) :
    G0 - 25 * G2 - 51 * G4 - 13 * G6 - (G0 - 10 * G2 - 33 * G4 - 286 * G6) = (-9) * (5 * G2 + 6 * G4 - 91 * G6) / 3 := by
  ring

/-- For nn d electrons, the sum of 3 + 2 lᵢ·lⱼ over all pairs, written as 3·nn(nn − 1)/2 + XX − 6·nn, equals XX − (3/2)·nn(5 − nn). -/
theorem d_shell_pair_sum_simplifies (nn XX : ℝ) (hnn : 0 < nn) (hXX : 0 < XX) :
    3 * nn * (nn - 1) / 2 + XX - 6 * nn = XX - 3 / 2 * nn * (5 - nn) := by
  ring

/-- At the Hund's-rule value Λ = nn(5 − nn)/2, the pair sum Λ(Λ + 1) − (3/2)·nn(5 − nn) equals Λ(Λ − 2). -/
theorem pair_sum_at_hund_angular_momentum (nn : ℝ) (hnn : 0 < nn) :
    nn * (5 - nn) / 2 * (nn * (5 - nn) / 2 + 1) - 3 / 2 * nn * (5 - nn) = nn * (5 - nn) / 2 * (nn * (5 - nn) / 2 - 2) := by
  ring

/-- The derivative of the Brooks energy −bb·L²/2 with respect to the occupation na of the orbital m = 2 is −2·bb·L. -/
theorem orbital_shift_for_m_two (bb na nb nd ne : ℝ) (hbb : 0 < bb) (hna : 0 < na) (hnb : 0 < nb) (hnd : 0 < nd)
    (hne : 0 < ne) :
    deriv (fun na ↦ (-bb) / 2 * (2 * na + nb - nd - 2 * ne) ^ 2) na = (-bb) * (2 * na + nb - nd - 2 * ne) * 2 := by
  have hder : HasDerivAt (fun na ↦ (-bb) / 2 * (2 * na + nb - nd - 2 * ne) ^ 2) _ na :=
    ((((((hasDerivAt_id' _).const_mul 2).add_const nb).sub_const nd).sub_const (2 * ne)).fun_pow 2).const_mul ((-bb) / 2)
  rw [hder.deriv]
  ring

/-- The derivative of the Brooks energy −bb·L²/2 with respect to the occupation nd of the orbital m = −1 is +bb·L. -/
theorem orbital_shift_for_m_minus_one (bb na nb nd ne : ℝ) (hbb : 0 < bb) (hna : 0 < na) (hnb : 0 < nb) (hnd : 0 < nd)
    (hne : 0 < ne) :
    deriv (fun nd ↦ (-bb) / 2 * (2 * na + nb - nd - 2 * ne) ^ 2) nd = (-bb) * (2 * na + nb - nd - 2 * ne) * (-1) := by
  have hder : HasDerivAt (fun nd ↦ (-bb) / 2 * (2 * na + nb - nd - 2 * ne) ^ 2) _ nd :=
    ((((hasDerivAt_id' _).const_sub (2 * na + nb)).sub_const (2 * ne)).fun_pow 2).const_mul ((-bb) / 2)
  rw [hder.deriv]
  ring

/-- For bb·cc ≠ 1, the derivative of the second-order eigenvalue sum with respect to x, taken at the linear-response polarisation x = cc·hz/(1 − bb·cc), is −bb times that polarisation. -/
theorem eigenvalue_sum_slope_at_linear_solution (bb cc hz : ℝ) (hbb : 0 < bb) (hcc : 0 < cc) (hhz : 0 < hz) (hne : 1 - bb * cc ≠ 0) :
    deriv (fun x ↦ (-cc) * (hz + bb * x) ^ 2 / 2) (cc * hz / (1 - bb * cc)) = (-bb) * cc * hz / (1 - bb * cc) := by
  have hder : HasDerivAt (fun x ↦ (-cc) * (hz + bb * x) ^ 2 / 2) _ (cc * hz / (1 - bb * cc)) :=
    (((((hasDerivAt_id' _).const_mul bb).const_add hz).fun_pow 2).const_mul (-cc)).div_const 2
  rw [hder.deriv]
  grind

/-- For bb·cc ≠ 1, the second-order energy change at x = cc·hz/(1 − bb·cc), including the double-counting term, equals −cc·hz²/2 multiplied by the factor 1/(1 − bb·cc). -/
theorem energy_change_at_linear_solution (bb cc hz : ℝ) (hbb : 0 < bb) (hcc : 0 < cc) (hhz : 0 < hz) (hne : 1 - bb * cc ≠ 0)
    (hne1 : 2 * (1 - bb * cc) ≠ 0) :
    (-cc) * (hz + bb * (cc * hz / (1 - bb * cc))) ^ 2 / 2 + bb * (cc * hz / (1 - bb * cc)) ^ 2 / 2 = (-cc) * hz ^ 2 / (2 * (1 - bb * cc)) := by
  grind

end TheBrooksOrbitalPolarisationCorrectionRacah
